import Mathlib

/-!
# Mode gains and worst-case errors of Tikhonov inversion in a two-step model of X-ray reflectivity

X-ray reflectivity of an oxide on silicon, in the first Born approximation, gives two readings y = Ax + e for two buried density steps x. The premises are ‖e‖ ≤ δ for the data error and x = A*w with ‖w‖ ≤ E. The Tikhonov estimate is (A*A+α)⁻¹A*y. A mode with singular value σ has gain σ/(σ²+α) and worst-case error σ(δ+αE)/(σ²+α). For α = δ/E, this error divided by the general bound √(δE) is 2σ√α/(σ²+α).

In the theorems, a is the regularisation parameter α, dd is the error level δ, and EE is the source bound E. The singular values of A are sa = σ₁ (strong mode, the total step) and sb = σ₂ (weak mode, opposite steps), and sg is the singular value σ of either mode. All these quantities are positive.
-/

open Real

namespace ModeGainsAndWorstCaseErrors

/-- The gain of the weak mode minus that of the strong mode equals (σ₁−σ₂)(σ₁σ₂−α)/((σ₁²+α)(σ₂²+α)). -/
theorem weak_minus_strong_mode_gain (a sa sb : ℝ) (ha : 0 < a) (hsa : 0 < sa) (hsb : 0 < sb) :
    sb / (sb ^ 2 + a) - sa / (sa ^ 2 + a) = (sa - sb) * (sa * sb - a) / ((sa ^ 2 + a) * (sb ^ 2 + a)) := by
  field_simp
  ring

/-- The derivative of a single mode's worst-case error σ(δ+αE)/(σ²+α) with respect to the regularisation parameter α is σ(σ²E−δ)/(σ²+α)². -/
theorem deriv_mode_worst_case_error (a dd EE sg : ℝ) (ha : 0 < a) (hdd : 0 < dd) (hEE : 0 < EE) (hsg : 0 < sg) :
    deriv (fun a ↦ sg * (dd + a * EE) / (sg ^ 2 + a)) a = sg * (sg ^ 2 * EE - dd) / (sg ^ 2 + a) ^ 2 := by
  have hder : HasDerivAt (fun a ↦ sg * (dd + a * EE) / (sg ^ 2 + a)) _ a :=
    ((((hasDerivAt_id' _).mul_const EE).const_add dd).const_mul sg).fun_div ((hasDerivAt_id' _).const_add (sg ^ 2)) (by positivity)
  rw [hder.deriv]
  ring

/-- At α = δ/E = σ₁σ₂, the ratio 2σ₂√α/(σ₂²+α) of the weak mode's worst-case error to the general bound equals 2√(σ₁σ₂)/(σ₁+σ₂). -/
theorem weak_mode_error_ratio_at_singular_value_product (sa sb : ℝ) (hsa : 0 < sa) (hsb : 0 < sb) :
    2 * sb * √(sa * sb) / (sb ^ 2 + sa * sb) = 2 * √(sa * sb) / (sa + sb) := by
  field_simp
  ring

end ModeGainsAndWorstCaseErrors
